import Mathlib

/-!
# Two identities for the correlation functions of the half-filled Hubbard atom

The half-filled Hubbard atom has H = U(n↑ − ½)(n↓ − ½) with U > 0 and is in thermal equilibrium (ħ = k_B = 1). Here hh is h = U/2, b is the inverse temperature β, and u is imaginary time. The function w = cosh(h(u − β/2))/cosh(βh/2) equals 2⟨c(u)c†(0)⟩ for 0 < u < β.

The symbols n1, n2, n3, n4 stand for fermionic Matsubara frequencies ν₁, ν₂, ν₃, ν₄, treated as real numbers with ν₄ = ν₁ − ν₂ + ν₃. Write Dⱼ = νⱼ² + h². The equations of motion, taken as given, yield the part of the opposite-spin four-point function without Kronecker deltas as U/D₁ times the sum

(h² − ν₃ν₄)/(D₃D₄) + (h² + ν₂ν₄)/(D₂D₄) + (h² − ν₂ν₃)/(D₂D₃).
-/

open Real

namespace TwoIdentitiesForTheCorrelationFunctions

/-- The function sinh(h(u − β/2))/(h cosh(βh/2)) has derivative w with respect to the imaginary time u. -/
theorem antiderivative_of_imaginary_time_propagator (hh b u w : ℝ) (hhh : 0 < hh) (hb : 0 < b) (hu : 0 < u)
    (ew : w = cosh (hh * (u - b / 2)) / cosh (b * hh / 2)) :
    deriv (fun u ↦ sinh (hh * (u - b / 2)) / (hh * cosh (b * hh / 2))) u = w := by
  subst ew
  have hder : HasDerivAt (fun u ↦ sinh (hh * (u - b / 2)) / (hh * cosh (b * hh / 2))) _ u :=
    (((hasDerivAt_id' _).sub_const (b / 2)).const_mul hh).sinh.div_const (hh * cosh (b * hh / 2))
  rw [hder.deriv]
  field_simp

/-- For ν₄ = ν₁ − ν₂ + ν₃, the numerator of the three-term sum in the opposite-spin four-point function, taken over the common denominator D₂D₃D₄, equals 3h⁴ + h²(ν₁² + ν₂² + ν₃² + ν₄²)/2 − ν₁ν₂ν₃ν₄. -/
theorem opposite_spin_four_point_numerator_identity (hh n1 n2 n3 n4 : ℝ) (hhh : 0 < hh) (en4 : n4 = n1 - n2 + n3) :
    (hh ^ 2 - n3 * n4) * (n2 ^ 2 + hh ^ 2) + (hh ^ 2 + n2 * n4) * (n3 ^ 2 + hh ^ 2) + (hh ^ 2 - n2 * n3) * (n4 ^ 2 + hh ^ 2) = 3 * hh ^ 4 + hh ^ 2 * (n1 ^ 2 + n2 ^ 2 + n3 ^ 2 + n4 ^ 2) / 2 - n1 * n2 * n3 * n4 := by
  subst en4
  ring

end TwoIdentitiesForTheCorrelationFunctions
